import Mathlib

/-!
# Elastic spherical shell with a prescribed inner displacement

An isotropic, linearly elastic spherical shell has inner radius a and outer radius b, both measured in the unstrained state. Its bulk modulus is K and its shear modulus is G. The inner surface is held at the outward radial displacement u0, and the outer surface is free of traction.

At distance ρ from the centre, the radial displacement is taken as A·ρ + B/ρ², with A = 4·G·a²·u0/D, B = 3·K·b³·a²·u0/D and D = 4·G·a³ + 3·K·b³. The elastic energy per unit unstrained volume is taken as (9/2)·K·A² + 6·G·B²/ρ⁶. The symbol wb stands for the closed form of this energy density at the outer surface, 18·K·G·(3·K + 4·G)·a⁴·u0²/D².
-/

open Real

namespace ElasticSphericalShellWithAPrescribed

/-- At the inner radius a, the radial displacement A·ρ + B/ρ² equals the prescribed value u0. -/
theorem displacement_at_inner_radius_eq_prescribed (a b K G u0 : ℝ) (ha : 0 < a) (hb : 0 < b) (hK : 0 < K) (hG : 0 < G) (hu0 : 0 < u0) :
    4 * G * a ^ 2 * u0 / (4 * G * a ^ 3 + 3 * K * b ^ 3) * a + 3 * K * b ^ 3 * a ^ 2 * u0 / (4 * G * a ^ 3 + 3 * K * b ^ 3) / a ^ 2 = u0 := by
  field_simp

/-- At the outer radius b, the elastic energy density (9/2)·K·A² + 6·G·B²/ρ⁶ equals 18·K·G·(3·K + 4·G)·a⁴·u0²/D². -/
theorem elastic_energy_density_at_outer_radius (a b K G u0 D wb : ℝ) (ha : 0 < a) (hb : 0 < b) (hK : 0 < K) (hG : 0 < G) (hu0 : 0 < u0)
    (eD : D = 4 * G * a ^ 3 + 3 * K * b ^ 3)
    (ewb : wb = 18 * K * G * (3 * K + 4 * G) * a ^ 4 * u0 ^ 2 / D ^ 2) :
    9 * K * (4 * G * a ^ 2 * u0 / (4 * G * a ^ 3 + 3 * K * b ^ 3)) ^ 2 / 2 + 6 * G * (3 * K * b ^ 3 * a ^ 2 * u0 / (4 * G * a ^ 3 + 3 * K * b ^ 3)) ^ 2 / b ^ 6 = wb := by
  subst ewb eD
  field_simp
  ring

end ElasticSphericalShellWithAPrescribed
